import Mathlib

/-!
# Rotational line strengths of two- and three-photon Σ⁺–Σ⁺ bands

A linear molecule absorbs two or three identical photons in a singlet Σ⁺–Σ⁺ band. Premises: electric dipole coupling, rotor–vibronic product states, nonresonant denominators without rotational energies, equally populated lower and unresolved upper sublevels.

J and J′ are the lower and upper rotational levels; branches N, O, P, Q, R, S, T have J′−J = −3,…,+3. A line strength sums weighted rank-k factors f_k, each (2J+1) times the coefficient of P_J′ in the Legendre product P_k·P_J; f2S is f₂ in branch S, etc. lineN, lineP, lineR, lineT are three-photon strengths in linear light.

With tP_J = α_J·P_(J+1)+β_J·P_(J−1) and γ_J = α_J·β_(J+1), up0, up1, up2 are α_J, α_(J+1), α_(J+2); loopm, loop0, loopp are γ_(J−1), γ_J, γ_(J+1).

Tz, Tx are symmetrized transition-tensor components, taken real (z: molecular axis): T_zz, T_xx for two photons, with aa=(Tz+2Tx)/3, gg=Tz−Tx; T_zzz, T_xxz for three, with bb=Tz+2Tx, hh=Tz−3Tx.
-/

open Real

namespace RotationalLineStrengthsOfTwoAnd

/-- The squared norm Tz² + 2Tx² of the two-photon tensor, less its rank-0 part 3aa², equals (2/3)gg². -/
theorem two_photon_tensor_rank_two_squared_norm (Tz Tx aa gg : ℝ) (eaa : aa = (Tz + 2 * Tx) / 3) (egg : gg = Tz - Tx) :
    Tz ^ 2 + 2 * Tx ^ 2 - 3 * aa ^ 2 = 2 / 3 * gg ^ 2 := by
  subst egg eaa
  ring

/-- The squared norm Tz² + 6Tx² of the three-photon tensor, less its rank-1 part (3/5)bb², equals (2/5)hh². -/
theorem three_photon_tensor_rank_three_squared_norm (Tz Tx bb hh : ℝ) (ebb : bb = Tz + 2 * Tx) (ehh : hh = Tz - 3 * Tx) :
    Tz ^ 2 + 6 * Tx ^ 2 - 3 / 5 * bb ^ 2 = 2 / 5 * hh ^ 2 := by
  subst ehh ebb
  ring

/-- The recurrence expression (3/2)(2J+1)α_J·α_(J+1), from two steps up in J, equals the rank-2 S-branch factor 3(J+1)(J+2)/[2(2J+3)]. -/
theorem rank_two_s_branch_factor_from_recurrence (J f2S up0 up1 : ℝ) (hne : 2 * (2 * J + 3) ≠ 0) (hne1 : 2 * J + 1 ≠ 0)
    (hne2 : 2 * J + 3 ≠ 0) (ef2S : f2S = 3 * (J + 1) * (J + 2) / (2 * (2 * J + 3)))
    (eup0 : up0 = (J + 1) / (2 * J + 1)) (eup1 : up1 = (J + 2) / (2 * J + 3)) :
    3 / 2 * (2 * J + 1) * up0 * up1 = f2S := by
  subst eup1 eup0 ef2S
  field_simp

/-- The recurrence expression ½(2J+1)[3(γ_J + γ_(J−1)) − 1] equals the rank-2 Q-branch factor J(J+1)(2J+1)/[(2J−1)(2J+3)]. -/
theorem rank_two_q_branch_factor_from_recurrence (J f2Q loop0 loopm : ℝ) (hne : (2 * J - 1) * (2 * J + 3) ≠ 0)
    (hne1 : (2 * J + 1) * (2 * J + 3) ≠ 0) (hne2 : (2 * J - 1) * (2 * J + 1) ≠ 0)
    (ef2Q : f2Q = J * (J + 1) * (2 * J + 1) / ((2 * J - 1) * (2 * J + 3)))
    (eloop0 : loop0 = (J + 1) ^ 2 / ((2 * J + 1) * (2 * J + 3)))
    (eloopm : loopm = J ^ 2 / ((2 * J - 1) * (2 * J + 1))) :
    (2 * J + 1) * (3 * (loop0 + loopm) - 1) / 2 = f2Q := by
  subst eloopm eloop0 ef2Q
  grind

/-- The recurrence expression (5/2)(2J+1)α_J·α_(J+1)·α_(J+2), from three steps up in J, equals the rank-3 T-branch factor 5(J+1)(J+2)(J+3)/[2(2J+3)(2J+5)]. -/
theorem rank_three_t_branch_factor_from_recurrence (J f3T up0 up1 up2 : ℝ) (hne : 2 * (2 * J + 3) * (2 * J + 5) ≠ 0) (hne1 : 2 * J + 1 ≠ 0)
    (hne2 : 2 * J + 3 ≠ 0) (hne3 : 2 * J + 5 ≠ 0)
    (ef3T : f3T = 5 * (J + 1) * (J + 2) * (J + 3) / (2 * (2 * J + 3) * (2 * J + 5)))
    (eup0 : up0 = (J + 1) / (2 * J + 1)) (eup1 : up1 = (J + 2) / (2 * J + 3))
    (eup2 : up2 = (J + 3) / (2 * J + 5)) :
    5 / 2 * (2 * J + 1) * up0 * up1 * up2 = f3T := by
  subst eup2 eup1 eup0 ef3T
  field_simp

/-- The recurrence expression ½(J+1)[5(γ_(J+1) + γ_J + γ_(J−1)) − 3] equals the rank-3 R-branch factor 3J(J+1)(J+2)/[2(2J−1)(2J+5)]. -/
theorem rank_three_r_branch_factor_from_recurrence (J f3R loop0 loopm loopp : ℝ) (hne : 2 * (2 * J - 1) * (2 * J + 5) ≠ 0)
    (hne1 : (2 * J + 1) * (2 * J + 3) ≠ 0) (hne2 : (2 * J - 1) * (2 * J + 1) ≠ 0)
    (hne3 : (2 * J + 3) * (2 * J + 5) ≠ 0)
    (ef3R : f3R = 3 * J * (J + 1) * (J + 2) / (2 * (2 * J - 1) * (2 * J + 5)))
    (eloop0 : loop0 = (J + 1) ^ 2 / ((2 * J + 1) * (2 * J + 3)))
    (eloopm : loopm = J ^ 2 / ((2 * J - 1) * (2 * J + 1)))
    (eloopp : loopp = (J + 2) ^ 2 / ((2 * J + 3) * (2 * J + 5))) :
    (J + 1) * (5 * (loopp + loop0 + loopm) - 3) / 2 = f3R := by
  subst eloopp eloopm eloop0 ef3R
  grind

/-- The closed forms of the rank-2 factors of the O, Q and S lines from level J add up to 2J + 1. -/
theorem rank_two_factors_sum_rule (J f2O f2Q f2S : ℝ) (hne : 2 * (2 * J - 1) ≠ 0) (hne1 : (2 * J - 1) * (2 * J + 3) ≠ 0)
    (hne2 : 2 * (2 * J + 3) ≠ 0) (ef2O : f2O = 3 * J * (J - 1) / (2 * (2 * J - 1)))
    (ef2Q : f2Q = J * (J + 1) * (2 * J + 1) / ((2 * J - 1) * (2 * J + 3)))
    (ef2S : f2S = 3 * (J + 1) * (J + 2) / (2 * (2 * J + 3))) :
    f2O + f2Q + f2S = 2 * J + 1 := by
  subst ef2S ef2Q ef2O
  grind

/-- The closed forms of the rank-3 factors of the N, P, R and T lines from level J add up to 2J + 1. -/
theorem rank_three_factors_sum_rule (J f3N f3P f3R f3T : ℝ) (hne : 2 * (2 * J - 3) * (2 * J - 1) ≠ 0)
    (hne1 : 2 * (2 * J - 3) * (2 * J + 3) ≠ 0) (hne2 : 2 * (2 * J - 1) * (2 * J + 5) ≠ 0)
    (hne3 : 2 * (2 * J + 3) * (2 * J + 5) ≠ 0)
    (ef3N : f3N = 5 * J * (J - 1) * (J - 2) / (2 * (2 * J - 3) * (2 * J - 1)))
    (ef3P : f3P = 3 * (J - 1) * J * (J + 1) / (2 * (2 * J - 3) * (2 * J + 3)))
    (ef3R : f3R = 3 * J * (J + 1) * (J + 2) / (2 * (2 * J - 1) * (2 * J + 5)))
    (ef3T : f3T = 5 * (J + 1) * (J + 2) * (J + 3) / (2 * (2 * J + 3) * (2 * J + 5))) :
    f3N + f3P + f3R + f3T = 2 * J + 1 := by
  subst ef3T ef3R ef3P ef3N
  grind

/-- The closed form of the three-photon N-branch strength in linear light equals the weight (4/175)hh² times the rank-3 factor of that branch. -/
theorem n_branch_strength_as_weighted_rank_three_factor (Tz Tx J f3N hh lineN : ℝ) (hne : 2 * (2 * J - 3) * (2 * J - 1) ≠ 0)
    (hne1 : (2 * J - 3) * (2 * J - 1) ≠ 0)
    (ef3N : f3N = 5 * J * (J - 1) * (J - 2) / (2 * (2 * J - 3) * (2 * J - 1)))
    (ehh : hh = Tz - 3 * Tx)
    (elineN : lineN = 2 / 35 * hh ^ 2 * J * (J - 1) * (J - 2) / ((2 * J - 3) * (2 * J - 1))) :
    lineN = 4 / 175 * hh ^ 2 * f3N := by
  subst elineN ehh ef3N
  field_simp
  ring

/-- The closed form of the three-photon P-branch strength in linear light equals (3/25)bb² times the rank-1 factor J, plus (4/175)hh² times the rank-3 factor of that branch. -/
theorem p_branch_strength_as_sum_of_ranks_one_and_three (Tz Tx J bb f1P f3P hh lineP : ℝ) (hne : 2 * (2 * J - 3) * (2 * J + 3) ≠ 0)
    (hne1 : (2 * J - 3) * (2 * J + 3) ≠ 0) (ebb : bb = Tz + 2 * Tx) (ef1P : f1P = J)
    (ef3P : f3P = 3 * (J - 1) * J * (J + 1) / (2 * (2 * J - 3) * (2 * J + 3)))
    (ehh : hh = Tz - 3 * Tx)
    (elineP : lineP = J * (3 / 25 * bb ^ 2 + 6 / 175 * hh ^ 2 * (J - 1) * (J + 1) / ((2 * J - 3) * (2 * J + 3)))) :
    lineP = 3 / 25 * bb ^ 2 * f1P + 4 / 175 * hh ^ 2 * f3P := by
  subst elineP ehh ef3P ef1P ebb
  field_simp
  ring

/-- The closed form of the three-photon R-branch strength in linear light equals (3/25)bb² times the rank-1 factor J + 1, plus (4/175)hh² times the rank-3 factor of that branch. -/
theorem r_branch_strength_as_sum_of_ranks_one_and_three (Tz Tx J bb f1R f3R hh lineR : ℝ) (hne : 2 * (2 * J - 1) * (2 * J + 5) ≠ 0)
    (hne1 : (2 * J - 1) * (2 * J + 5) ≠ 0) (ebb : bb = Tz + 2 * Tx) (ef1R : f1R = J + 1)
    (ef3R : f3R = 3 * J * (J + 1) * (J + 2) / (2 * (2 * J - 1) * (2 * J + 5)))
    (ehh : hh = Tz - 3 * Tx)
    (elineR : lineR = (J + 1) * (3 / 25 * bb ^ 2 + 6 / 175 * hh ^ 2 * J * (J + 2) / ((2 * J - 1) * (2 * J + 5)))) :
    lineR = 3 / 25 * bb ^ 2 * f1R + 4 / 175 * hh ^ 2 * f3R := by
  subst elineR ehh ef3R ef1R ebb
  field_simp
  ring

/-- The closed form of the three-photon T-branch strength in linear light equals the weight (4/175)hh² times the rank-3 factor of that branch. -/
theorem t_branch_strength_as_weighted_rank_three_factor (Tz Tx J f3T hh lineT : ℝ) (hne : 2 * (2 * J + 3) * (2 * J + 5) ≠ 0)
    (hne1 : (2 * J + 3) * (2 * J + 5) ≠ 0)
    (ef3T : f3T = 5 * (J + 1) * (J + 2) * (J + 3) / (2 * (2 * J + 3) * (2 * J + 5)))
    (ehh : hh = Tz - 3 * Tx)
    (elineT : lineT = 2 / 35 * hh ^ 2 * (J + 1) * (J + 2) * (J + 3) / ((2 * J + 3) * (2 * J + 5))) :
    lineT = 4 / 175 * hh ^ 2 * f3T := by
  subst elineT ehh ef3T
  field_simp
  ring

end RotationalLineStrengthsOfTwoAnd
